import Mathlib

/-!
# The Langreth line shape of a vibration damped by electron–hole pairs

A harmonic molecular vibration (displacement Q, reduced mass M, frozen-charge frequency ω_b) on a metal responds linearly to a local field E of frequency ω. Noninteracting orbitals at zero temperature couple to a wide flat band; they have energy ea, measured from the Fermi level, and half width De. Their level shifts by u = gg·Q−pp·E, their total occupation by δn = −χu, and the dipole by qq·Q+pp·δn. The electronic response is χ = c1+i·c2; ch stands for a real value of χ. KK = M(ω_b²−ω²).

With ω₀² = ω_b²−gg²·c1/M, damping γ = gg²·c2/(Mω) and dipole derivative q_d = qq−gg·pp·c1, the detuning is x = (ω²−ω₀²)/(γω) and the asymmetry is y = −gg·pp·c2/q_d. The absorption line shape is L = (1−xy)²/(1+x²). For a narrow line, y is treated as constant and x ≈ 2(ω−ω₀)/γ.

For two independent channels, (g1, p1, k1) and (g2, p2, k2) are each channel's (gg, pp, c2).
-/

open Real

namespace TheLangrethLineShapeOfA

/-- Minus the derivative of one orbital's equilibrium occupation, 1/2 − arctan(ea/De)/π, with respect to its energy ea equals its Lorentzian density of states at the Fermi level. -/
theorem static_response_eq_fermi_level_density_of_states (ea De : ℝ) (hDe : 0 < De) (hne : π * (ea ^ 2 + De ^ 2) ≠ 0) :
    -deriv (fun ea ↦ 1 / 2 - arctan (ea / De) / π) ea = De / (π * (ea ^ 2 + De ^ 2)) := by
  have hder : HasDerivAt (fun ea ↦ 1 / 2 - arctan (ea / De) / π) _ ea :=
    (((hasDerivAt_id' _).div_const De).arctan.div_const π).const_sub (1 / 2)
  rw [hder.deriv]
  field_simp
  ring

/-- For a real positive response ch and the driven amplitude Q/E = (qq − gg·pp·ch)/(KK − gg²·ch), the level shift per unit field, gg·Q/E − pp, equals (gg·qq − pp·KK)/(KK − gg²·ch). The response cancels from the numerator. -/
theorem level_shift_per_unit_field (gg pp qq KK ch : ℝ) (hch : 0 < ch) (hne : KK - gg ^ 2 * ch ≠ 0) :
    gg * (qq - gg * pp * ch) / (KK - gg ^ 2 * ch) - pp = (gg * qq - pp * KK) / (KK - gg ^ 2 * ch) := by
  field_simp
  ring

/-- With KK written as gg²·c1 − gg²·c2·x and q_d ≠ 0, the numerator gg·qq − pp·KK of the level shift equals gg·q_d·(1 − xy). -/
theorem level_shift_numerator_factorization (x gg pp qq c1 c2 : ℝ) (hc2 : 0 < c2) (hne : qq - gg * pp * c1 ≠ 0) :
    gg * qq - pp * (gg ^ 2 * c1 - gg ^ 2 * c2 * x) = gg * (qq - gg * pp * c1) * (1 + x * gg * pp * c2 / (qq - gg * pp * c1)) := by
  field_simp
  ring

/-- For y ≠ 0, the line shape L equals y² times the Fano profile (x + q_F)²/(1 + x²) with Fano parameter q_F = −1/y. -/
theorem line_shape_eq_fano_profile (x y : ℝ) (hne : 1 + x ^ 2 ≠ 0) (hne1 : y ≠ 0) :
    y ^ 2 * (x - 1 / y) ^ 2 / (1 + x ^ 2) = (1 - x * y) ^ 2 / (1 + x ^ 2) := by
  field_simp
  ring

/-- The line shape L falls short of its peak height 1 + y² by (x + y)²/(1 + x²). -/
theorem line_shape_deficit_from_peak_height (x y : ℝ) (hne : 1 + x ^ 2 ≠ 0) :
    1 + y ^ 2 - (1 - x * y) ^ 2 / (1 + x ^ 2) = (x + y) ^ 2 / (1 + x ^ 2) := by
  field_simp
  ring

/-- At the detuning x₊ = (1 − y)/(1 + y), the line shape L equals (1 + y²)/2, half its peak height. -/
theorem half_height_at_x_plus (y : ℝ) (hne : 1 + ((1 - y) / (1 + y)) ^ 2 ≠ 0) (hne1 : 1 + y ≠ 0) :
    (1 - (1 - y) / (1 + y) * y) ^ 2 / (1 + ((1 - y) / (1 + y)) ^ 2) = (1 + y ^ 2) / 2 := by
  field_simp
  ring

/-- At the detuning x₋ = −(1 + y)/(1 − y), the line shape L equals (1 + y²)/2, half its peak height. -/
theorem half_height_at_x_minus (y : ℝ) (hne : 1 + ((-(1 + y)) / (1 - y)) ^ 2 ≠ 0) (hne1 : 1 - y ≠ 0) :
    (1 - (-(1 + y)) / (1 - y) * y) ^ 2 / (1 + ((-(1 + y)) / (1 - y)) ^ 2) = (1 + y ^ 2) / 2 := by
  field_simp
  ring

/-- The half-height detuning x₊ minus the peak position −y equals (1 + y²)/(1 + y). For a narrow line with |y| < 1, this is the half width on the high-frequency side in units of γ/2. -/
theorem high_frequency_half_width (y : ℝ) (hne : 1 + y ≠ 0) :
    (1 - y) / (1 + y) + y = (1 + y ^ 2) / (1 + y) := by
  field_simp
  ring

/-- The peak position −y minus the half-height detuning x₋ equals (1 + y²)/(1 − y). For a narrow line with |y| < 1, this is the half width on the low-frequency side in units of γ/2. -/
theorem low_frequency_half_width (y : ℝ) (hne : 1 - y ≠ 0) :
    (1 + y) / (1 - y) - y = (1 + y ^ 2) / (1 - y) := by
  field_simp
  ring

/-- For two channels, the absorption background is the direct term p1²·k1 + p2²·k2 less the part that completes the square in the line shape. It equals k1·k2·(g1·p2 − g2·p1)²/(g1²·k1 + g2²·k2). -/
theorem two_channel_background_eq_weighted_square (g1 g2 p1 p2 k1 k2 : ℝ) (hk1 : 0 < k1) (hk2 : 0 < k2)
    (hne : g1 ^ 2 * k1 + g2 ^ 2 * k2 ≠ 0) :
    p1 ^ 2 * k1 + p2 ^ 2 * k2 - (g1 * p1 * k1 + g2 * p2 * k2) ^ 2 / (g1 ^ 2 * k1 + g2 ^ 2 * k2) = k1 * k2 * (g1 * p2 - g2 * p1) ^ 2 / (g1 ^ 2 * k1 + g2 ^ 2 * k2) := by
  grind

end TheLangrethLineShapeOfA
